import Mathlib

/-!
# Mean lifetime and slow decay rate of an electron on a two-configuration oxide trap

An electron sits on a trap in a gate oxide. The trap switches between an inactive configuration A and an active configuration B, and only from B can the electron transfer to the electrode. All rates are positive constants unless set to zero, jumps do not depend on the earlier path, an emitted electron does not return, and the trap starts occupied in A.

The rate from A to B is a, the rate from B back to A is b, and the transfer rate from B is q. The mean lifetime of the electron on the trap, counted from the start in A, is taus. With s = a + b + q, the slow decay rate of the occupied trap is 2aq/(s + √(s² − 4aq)). The first theorem takes the special case b = 0, q = a.
-/

open Real

namespace MeanLifetimeAndSlowDecayRate

/-- If B never returns to A and the transfer rate equals the rate a from A to B, the reciprocal of the slow decay rate is 1/a. -/
theorem inv_slow_decay_rate_of_no_return_of_equal_rates (a : ℝ) (ha : 0 < a) (hne : 2 * a * a / (a + 0 + a + √((a + 0 + a) ^ 2 - 4 * a * a)) ≠ 0)
    (hne1 : a + 0 + a + √((a + 0 + a) ^ 2 - 4 * a * a) ≠ 0) :
    1 / (2 * a * a / (a + 0 + a + √((a + 0 + a) ^ 2 - 4 * a * a))) = 1 / a := by
  grind

/-- The mean number of visits to B, (b + q)/q, times the sum of the mean wait in A and the mean stay in B per visit, equals the mean lifetime 1/a + (1 + b/a)/q. -/
theorem mean_visits_mul_mean_cycle_time_eq_mean_lifetime (a b q taus : ℝ) (ha : 0 < a) (hb : 0 < b) (hq : 0 < q)
    (etaus : taus = 1 / a + (1 + b / a) / q) :
    (b + q) / q * (1 / a + 1 / (b + q)) = taus := by
  subst etaus
  field_simp
  ring

end MeanLifetimeAndSlowDecayRate
